import Mathlib

/-!
# Kinematics of inelastic electron scattering: characteristic angle and Bethe ridge

A fast electron loses the energy w in a single collision with a solid and is deflected. Its kinetic energy is T0 before the collision in the first two theorems; in the third it is T1 after the collision and T1 + w before. The rest energy of the electron is mr = mc². A kinetic energy T belongs to the momentum p with (pc)² = T(T + 2mr). The Lorentz factor before the collision is γ = 1 + T0/mr, and the speed v follows from v²/c² = 1 − 1/γ². The characteristic angle is, to first order in w, the momentum transfer at zero deflection divided by the initial momentum. On the Bethe ridge, a free electron initially at rest takes up the whole energy loss and momentum transfer, so the transferred momentum times c has the square w(w + 2mr).
-/

open Real

namespace KinematicsOfInelasticElectronScatteringCharacteristic

/-- The squared momentum of the fast electron after the loss, times c², equals its value before the loss minus 2w(T0 + mr) plus w². -/
theorem momentum_sq_after_energy_loss (T0 mr w : ℝ) (hT0 : 0 < T0) (hmr : 0 < mr) (hw : 0 < w) :
    (T0 - w) * (T0 - w + 2 * mr) = T0 * (T0 + 2 * mr) - 2 * w * (T0 + mr) + w ^ 2 := by
  ring

/-- The characteristic angle per unit energy loss has the same value written with the speed, as 1/(γmv²), and written with the energies, as (T0 + mr)/(T0(T0 + 2mr)). -/
theorem characteristic_angle_per_loss_speed_eq_energy_form (T0 mr : ℝ) (hT0 : 0 < T0) (hmr : 0 < mr)
    (hne : (1 + T0 / mr) * mr * (1 - 1 / (1 + T0 / mr) ^ 2) ≠ 0) :
    1 / ((1 + T0 / mr) * mr * (1 - 1 / (1 + T0 / mr) ^ 2)) = (T0 + mr) / (T0 * (T0 + 2 * mr)) := by
  grind

/-- With the cosine of the scattering angle on the Bethe ridge taken from the cosine rule for the momenta, one minus its square, the squared sine, equals 2·mr·w/((T1 + w)(T1 + 2mr)). -/
theorem sin_sq_bethe_ridge_angle (T1 mr w : ℝ) (hT1 : 0 < T1) (hmr : 0 < mr) (hw : 0 < w) :
    1 - ((T1 + w) * (T1 + w + 2 * mr) + T1 * (T1 + 2 * mr) - w * (w + 2 * mr)) ^ 2 / (4 * (T1 + w) * (T1 + w + 2 * mr) * T1 * (T1 + 2 * mr)) = 2 * mr * w / ((T1 + w) * (T1 + 2 * mr)) := by
  field_simp
  ring

end KinematicsOfInelasticElectronScatteringCharacteristic
